import Mathlib

/-!
# Cage and escape yields in the photolysis of a diphenyliodonium salt

Light splits diphenyliodonium into a caged pair Ph•/PhI•⁺, which recombines (rate constant kb), rearranges to iodobiphenyl (kr) or escapes (ke), giving iodobenzene. Forming either product releases one H⁺. Yields are per pair formed: kr/(kb+kr+ke) for the cage product, ke/(kb+kr+ke) for the escape product, their sum for acid. The cage/escape ratio is x = kr/ke, and b = kb/kr.

The probability density is uniform for fragment separations r below the cage radius Rc. Outside, the separation diffuses freely with relative diffusion coefficient D until escape at r = L. There the time-integrated density is C(r) = C0(1/r−1/L)/(1/Rc−1/L), where C0 is the mean time spent in the cage divided by the cage volume. For L → ∞, ke = 3D/Rc². D is the sum of the Stokes–Einstein coefficients of the fragments, with hydrodynamic radii a1 and a2; v is the solvent viscosity and kT is Boltzmann's constant times temperature.
-/

open Real

namespace CageAndEscapeYieldsInThe

/-- For the profile C(r), the time-integrated net diffusive outflow through the cage surface, −4πRc²·D·C′(Rc), equals 4π·D·C0/(1/Rc − 1/L). -/
theorem time_integrated_outflow_through_cage_surface (D Rc L C0 : ℝ) (hD : 0 < D) (hRc : 0 < Rc) (hL : 0 < L) (hC0 : 0 < C0)
    (hne : 1 / Rc - 1 / L ≠ 0) :
    (-4) * π * Rc ^ 2 * D * deriv (fun r ↦ C0 * (1 / r - 1 / L) / (1 / Rc - 1 / L)) Rc = 4 * π * D * C0 / (1 / Rc - 1 / L) := by
  have hder : HasDerivAt (fun r ↦ C0 * (1 / r - 1 / L) / (1 / Rc - 1 / L)) _ Rc :=
    ((((hasDerivAt_const _ 1).fun_div (hasDerivAt_id' _) (by positivity)).sub_const (1 / L)).const_mul C0).div_const (1 / Rc - 1 / L)
  rw [hder.deriv]
  field_simp
  ring

/-- With ke = 3D/Rc² and D = kT/(6π·v·a1) + kT/(6π·v·a2), the cage/escape ratio kr/ke equals 2π·Rc²·a1·a2·kr·v/(kT·(a1 + a2)). -/
theorem cage_escape_ratio_viscosity_law (kr Rc kT v a1 a2 : ℝ) (hkr : 0 < kr) (hRc : 0 < Rc) (hkT : 0 < kT) (hv : 0 < v)
    (ha1 : 0 < a1) (ha2 : 0 < a2) :
    kr / (3 * (kT / (6 * π * v * a1) + kT / (6 * π * v * a2)) / Rc ^ 2) = 2 * π * Rc ^ 2 * a1 * a2 * kr * v / (kT * (a1 + a2)) := by
  field_simp
  ring

/-- The acid yield per pair, (kr + ke)/(kb + kr + ke), equals (1 + x)/(1 + (1 + b)x) with x = kr/ke and b = kb/kr. -/
theorem acid_yield_in_terms_of_rate_ratios (kb kr ke : ℝ) (hkb : 0 < kb) (hkr : 0 < kr) (hke : 0 < ke) :
    (kr + ke) / (kb + kr + ke) = (1 + kr / ke) / (1 + (1 + kb / kr) * kr / ke) := by
  field_simp
  ring

/-- At fixed b, the derivative of the escape yield per pair, 1/(1 + (1 + b)x), with respect to the cage/escape ratio x is −(1 + b)/(1 + (1 + b)x)². -/
theorem escape_yield_derivative_in_product_ratio (x b : ℝ) (hx : 0 < x) (hb : 0 < b) :
    deriv (fun x ↦ 1 / (1 + (1 + b) * x)) x = (-(1 + b)) / (1 + (1 + b) * x) ^ 2 := by
  have hder : HasDerivAt (fun x ↦ 1 / (1 + (1 + b) * x)) _ x :=
    (hasDerivAt_const _ 1).fun_div (((hasDerivAt_id' _).const_mul (1 + b)).const_add 1) (by positivity)
  rw [hder.deriv]
  ring

/-- At fixed b, the derivative of the cage yield per pair, x/(1 + (1 + b)x), with respect to the cage/escape ratio x is 1/(1 + (1 + b)x)². -/
theorem cage_yield_derivative_in_product_ratio (x b : ℝ) (hx : 0 < x) (hb : 0 < b) :
    deriv (fun x ↦ x / (1 + (1 + b) * x)) x = 1 / (1 + (1 + b) * x) ^ 2 := by
  have hder : HasDerivAt (fun x ↦ x / (1 + (1 + b) * x)) _ x :=
    (hasDerivAt_id' _).fun_div (((hasDerivAt_id' _).const_mul (1 + b)).const_add 1) (by positivity)
  rw [hder.deriv]
  ring

/-- At fixed b, the derivative of the acid yield per pair, (1 + x)/(1 + (1 + b)x), with respect to the cage/escape ratio x is −b/(1 + (1 + b)x)². -/
theorem acid_yield_derivative_in_product_ratio (x b : ℝ) (hx : 0 < x) (hb : 0 < b) :
    deriv (fun x ↦ (1 + x) / (1 + (1 + b) * x)) x = (-b) / (1 + (1 + b) * x) ^ 2 := by
  have hder : HasDerivAt (fun x ↦ (1 + x) / (1 + (1 + b) * x)) _ x :=
    ((hasDerivAt_id' _).const_add 1).fun_div (((hasDerivAt_id' _).const_mul (1 + b)).const_add 1) (by positivity)
  rw [hder.deriv]
  ring

end CageAndEscapeYieldsInThe
